import Mathlib

/-!
# Fano line of a phonon coupled to a hole continuum

In Raman scattering, light excites one discrete phonon and a continuum of hole excitations, which are coupled to each other. The phonon has the uncoupled frequency wp, and w is the Stokes Raman shift. V is the real coupling between the phonon and each hole excitation, and Tp and Te are the real Raman amplitudes for exciting the phonon and each hole excitation. The continuum has rho states per unit frequency at w, and Rr is the principal-value integral of the density of states at x divided by w − x, over x. The coupling shifts the phonon by V²·Rr and gives it the half width π·rho·V². The detuning from the shifted phonon frequency, divided by this half width, is es or ep. The Fano asymmetry parameter is qs or q. The Fano profile is the intensity divided by the continuum level π·rho·Te².
-/

open Real

namespace FanoLineOfAPhononCoupled

/-- The half width times the sum of the asymmetry parameter and the reduced detuning equals w − wp + V·Tp/Te. The phonon shift V²·Rr cancels in this sum. -/
theorem half_width_mul_asymmetry_add_detuning (wp V Tp Te rho w Rr es qs : ℝ) (hwp : 0 < wp) (hV : 0 < V) (hTp : 0 < Tp) (hTe : 0 < Te)
    (hrho : 0 < rho) (hw : 0 < w) (ees : es = (w - wp - V ^ 2 * Rr) / (π * rho * V ^ 2))
    (eqs : qs = (Tp / V + Te * Rr) / (π * rho * Te)) :
    π * rho * V ^ 2 * (qs + es) = w - wp + V * Tp / Te := by
  subst eqs ees
  field_simp
  ring

/-- The Fano profile (q + ep)²/(1 + ep²) equals 1 + q² minus the term (1 − q·ep)²/(1 + ep²). -/
theorem fano_profile_eq_one_add_sq_sub (q ep : ℝ) (hne : 1 + ep ^ 2 ≠ 0) :
    (q + ep) ^ 2 / (1 + ep ^ 2) = 1 + q ^ 2 - (1 - q * ep) ^ 2 / (1 + ep ^ 2) := by
  field_simp
  ring

end FanoLineOfAPhononCoupled
